import Mathlib

/-!
# Two harmonically coupled electrons at fixed density, and the nuclear attraction in Hylleraas coordinates

Two electrons (atomic units) move in the trap v = ½ω²r² with the model interaction ½·kap·r₁₂². The following oscillator results are premises. The motion separates into isotropic oscillators with frequencies wa = ω (centre of mass) and wb = √(ω²+2·kap) (relative motion). The ground-state energy is Ebar = 3(wa+wb)/2. The density n is Gaussian, with variance (1/wa+1/wb)/4 per Cartesian component.

Fixing the density fixes its standard deviation sg. A parameter rho, between −1 and 1, labels the frequency pairs with that density; the theorems assume rho > 0. The density functional Fh, kinetic plus interaction energy, is Ebar minus the trap energy ∫vn = 3·sg²·wa².

The last theorem concerns a two-electron ion such as H⁻: ra and rb are the electron–nucleus distances, and s = ra+rb and t = ra−rb are unscaled Hylleraas coordinates.
-/

open Real

namespace TwoHarmonicallyCoupledElectronsAtFixed

/-- For the frequencies wa = 1/(2·sg²·(1+rho)) and wb = 1/(2·sg²·(1−rho)), the variance (1/wa + 1/wb)/4 of the density equals sg², independently of rho. -/
theorem density_variance_independent_of_rho (sg rho wa wb : ℝ) (hsg : 0 < sg) (hrho : 0 < rho) (hne : 2 * sg ^ 2 * (1 - rho) ≠ 0)
    (hne1 : wb ≠ 0) (ewa : wa = 1 / (2 * sg ^ 2 * (1 + rho)))
    (ewb : wb = 1 / (2 * sg ^ 2 * (1 - rho))) :
    (1 / wa + 1 / wb) / 4 = sg ^ 2 := by
  subst ewb ewa
  field_simp
  ring

/-- With the frequencies parametrised by rho at fixed sg, the coupling constant kap = (wb² − wa²)/2 equals rho/(2·sg⁴·(1−rho²)²). -/
theorem coupling_at_fixed_density (sg rho wa wb kap : ℝ) (hsg : 0 < sg) (hrho : 0 < rho) (hne : 2 * sg ^ 2 * (1 - rho) ≠ 0)
    (hne1 : 2 * sg ^ 4 * (1 - rho ^ 2) ^ 2 ≠ 0) (ewa : wa = 1 / (2 * sg ^ 2 * (1 + rho)))
    (ewb : wb = 1 / (2 * sg ^ 2 * (1 - rho))) (ekap : kap = (wb ^ 2 - wa ^ 2) / 2) :
    kap = rho / (2 * sg ^ 4 * (1 - rho ^ 2) ^ 2) := by
  subst ekap ewb ewa
  grind

/-- With the frequencies parametrised by rho at fixed sg, the ground-state energy Ebar = 3(wa + wb)/2 equals 3/(2·sg²·(1−rho²)). -/
theorem total_energy_at_fixed_density (sg rho wa wb Ebar : ℝ) (hsg : 0 < sg) (hrho : 0 < rho)
    (hne : 2 * sg ^ 2 * (1 - rho) ≠ 0) (hne1 : 2 * sg ^ 2 * (1 - rho ^ 2) ≠ 0)
    (ewa : wa = 1 / (2 * sg ^ 2 * (1 + rho))) (ewb : wb = 1 / (2 * sg ^ 2 * (1 - rho)))
    (eEbar : Ebar = 3 * (wa + wb) / 2) :
    Ebar = 3 / (2 * sg ^ 2 * (1 - rho ^ 2)) := by
  subst eEbar ewb ewa
  grind

/-- With the frequencies parametrised by rho at fixed sg and kap = (wb² − wa²)/2, the ground-state energy minus the trap energy is Fh = 3/(4·sg²·(1−rho²)) + 3·kap·sg²·(1−rho). -/
theorem density_functional_closed_form (sg rho wa wb Ebar Fh kap : ℝ) (hsg : 0 < sg) (hrho : 0 < rho)
    (hne : 2 * sg ^ 2 * (1 - rho) ≠ 0) (hne1 : 4 * sg ^ 2 * (1 - rho ^ 2) ≠ 0)
    (ewa : wa = 1 / (2 * sg ^ 2 * (1 + rho))) (ewb : wb = 1 / (2 * sg ^ 2 * (1 - rho)))
    (eEbar : Ebar = 3 * (wa + wb) / 2) (eFh : Fh = Ebar - 3 * sg ^ 2 * wa ^ 2)
    (ekap : kap = (wb ^ 2 - wa ^ 2) / 2) :
    Fh = 3 / (4 * sg ^ 2 * (1 - rho ^ 2)) + 3 * kap * sg ^ 2 * (1 - rho) := by
  subst ekap eFh eEbar ewb ewa
  grind

/-- For positive s and t with s ≠ t, the sum 1/ra + 1/rb of the inverse electron–nucleus distances equals 4s/(s² − t²). -/
theorem inverse_distance_sum_in_hylleraas_coordinates (s t ra rb : ℝ) (hs : 0 < s) (ht : 0 < t) (hne : rb ≠ 0) (hne1 : s ^ 2 - t ^ 2 ≠ 0)
    (era : ra = (s + t) / 2) (erb : rb = (s - t) / 2) :
    1 / ra + 1 / rb = 4 * s / (s ^ 2 - t ^ 2) := by
  subst erb era
  grind

end TwoHarmonicallyCoupledElectronsAtFixed
